import Mathlib

/-!
# Interstitials in Frank loops: area per atom, count variance and remaining supply

Interstitials in a diamond-lattice crystal are stored in Frank loops, flat circular discs of one extra {111} double layer. Projected on the disc, the atoms of the double layer form a honeycomb, and the region nearest to one atom is an equilateral triangle centred on it. In area_per_atom_from_corner_distance, x is the cubic lattice parameter, and x/√6 is the distance from the atom to a corner of its triangle. In variance_of_zero_or_one_count, p is the probability that a randomly placed disc, too small to hold two atoms, contains one atom; otherwise it contains none. In fraction_outside_loops_near_exhaustion, x is the loop radius divided by the radius at which the loops would hold the whole supply of interstitials, for equal loops at a fixed number per wafer area. The loops then hold the fraction x² of the supply.
-/

open Real

namespace InterstitialsInFrankLoopsAreaPer

/-- An equilateral triangle whose corners lie at distance x/√6 from its centre, with area 3√3/4 times the square of that distance, has the area √3x²/8. -/
theorem area_per_atom_from_corner_distance (x : ℝ) (hx : 0 < x) :
    3 * √3 / 4 * (x / √6) ^ 2 = √3 * x ^ 2 / 8 := by
  field_simp
  rw [Real.sq_sqrt (by positivity)]
  ring

/-- For a count that is 1 with probability p and 0 otherwise, the mean squared deviation from the mean p is p(1 − p). -/
theorem variance_of_zero_or_one_count (p : ℝ) (hp : 0 < p) :
    p * (1 - p) ^ 2 + (1 - p) * p ^ 2 = p * (1 - p) := by
  ring

/-- The fraction of the supply outside the loops, 1 − x², equals 2(1 − x) − (1 − x)², a polynomial in the relative distance 1 − x of the radius from its value at exhaustion. -/
theorem fraction_outside_loops_near_exhaustion (x : ℝ) (hx : 0 < x) :
    1 - x ^ 2 = 2 * (1 - x) - (1 - x) ^ 2 := by
  ring

end InterstitialsInFrankLoopsAreaPer
